import Mathlib

/-!
# Growth stress of a columnar film from atom insertion at grain boundaries

A film grows at speed yv as square columnar grains (width yL, biaxial modulus yM) in layers of thickness ya (atomic volume ya³). Each layer forms at tensile stress ysT and, until buried after time ya/yv, takes atoms into its grain boundaries at a rate proportional to the chemical-potential drop. The surface chemical potential exceeds a stress-free boundary's by ymu. Nat counts atoms inserted per grain and layer, leaving stress sigN; nt counts them per boundary site at time t. ykT is the thermal energy, yc the surface-site occupancy by mobile atoms, yD their diffusivity. The limiting stress is ysC = −ymu/ya³, the relaxation time ytau = ya·yL/(ybet·yD), with ybet = 2·yc·yM·ya³/ykT. sTL is the initial stress if boundary energy yg per area becomes elastic energy. lam means ybet·yD/yL in the growth-speed derivative, ybet·yD/yv in the grain-width derivative, and ya/(yv·ytau) in the last theorem.
-/

open Real

namespace GrowthStressOfAColumnarFilm

/-- The free energy of one layer of a grain and the surface reservoir, the elastic energy minus Nat·ymu, has the derivative −(ymu + ya³·sigN) with respect to the number Nat of inserted atoms. -/
theorem free_energy_derivative_per_inserted_atom (ya yL yM Nat ymu ysT sigN : ℝ) (hya : 0 < ya) (hyL : 0 < yL) (hyM : 0 < yM)
    (hNat : 0 < Nat) (hymu : 0 < ymu) (hysT : 0 < ysT)
    (esigN : sigN = ysT - yM * (Nat * ya / (2 * yL)) * ya / yL) :
    deriv (fun Nat ↦ (ysT - yM * (Nat * ya / (2 * yL)) * ya / yL) ^ 2 * yL ^ 2 * ya / yM - Nat * ymu) Nat = -(ymu + ya ^ 3 * sigN) := by
  subst esigN
  have hder : HasDerivAt (fun Nat ↦ (ysT - yM * (Nat * ya / (2 * yL)) * ya / yL) ^ 2 * yL ^ 2 * ya / yM - Nat * ymu) _ Nat :=
    (((((((((((hasDerivAt_id' _).mul_const ya).div_const (2 * yL)).const_mul yM).mul_const ya).div_const yL).const_sub ysT).fun_pow 2).mul_const (yL ^ 2)).mul_const ya).div_const yM).fun_sub ((hasDerivAt_id' _).mul_const ymu)
  rw [hder.deriv]
  grind

/-- The number of inserted atoms per site nt, which saturates exponentially with time constant ytau, satisfies the linear rate law: its time derivative is 2·yc·yD/ya² times (ymu + ya³·σ)/ykT, where σ = ysT − yM·ya·nt/yL is the current stress. -/
theorem exponential_filling_solves_linear_rate_law (ya yL yM ymu ysT ykT yc yD t ysC ybet ytau nt : ℝ) (hya : 0 < ya) (hyL : 0 < yL)
    (hyM : 0 < yM) (hymu : 0 < ymu) (hysT : 0 < ysT) (hykT : 0 < ykT) (hyc : 0 < yc)
    (hyD : 0 < yD) (ht : 0 < t) (eysC : ysC = (-ymu) / ya ^ 3)
    (eybet : ybet = 2 * yc * yM * ya ^ 3 / ykT) (eytau : ytau = ya * yL / (ybet * yD))
    (ent : nt = (ysT - ysC) / (yM * ya / yL) * (1 - exp ((-t) / ytau))) :
    deriv (fun t ↦ (ysT - (-ymu) / ya ^ 3) / (yM * ya / yL) * (1 - exp ((-t) / (ya * yL / (2 * yc * yM * ya ^ 3 / ykT * yD))))) t = 2 * yc * yD / ya ^ 2 * (ymu + ya ^ 3 * (ysT - yM * ya * nt / yL)) / ykT := by
  subst ent eytau eybet eysC
  have hder : HasDerivAt (fun t ↦ (ysT - (-ymu) / ya ^ 3) / (yM * ya / yL) * (1 - exp ((-t) / (ya * yL / (2 * yc * yM * ya ^ 3 / ykT * yD))))) _ t :=
    (((hasDerivAt_id' _).fun_neg.div_const (ya * yL / (2 * yc * yM * ya ^ 3 / ykT * yD))).exp.const_sub 1).const_mul ((ysT - (-ymu) / ya ^ 3) / (yM * ya / yL))
  rw [hder.deriv]
  field_simp
  ring

/-- With the exponential filling of the boundary sites evaluated at the burial time ya/yv, the stress of the layer equals ysC + (ysT − ysC)·exp(−ybet·yD/(yL·yv)). -/
theorem stress_at_burial_is_exponential_law (ya yL yM ymu ysT ykT yc yD yv ybet ysC : ℝ) (hya : 0 < ya) (hyL : 0 < yL) (hyM : 0 < yM)
    (hymu : 0 < ymu) (hysT : 0 < ysT) (hykT : 0 < ykT) (hyc : 0 < yc) (hyD : 0 < yD)
    (hyv : 0 < yv) (eybet : ybet = 2 * yc * yM * ya ^ 3 / ykT) (eysC : ysC = (-ymu) / ya ^ 3) :
    ysT - yM * ya / yL * ((ysT - (-ymu) / ya ^ 3) / (yM * ya / yL) * (1 - exp ((-(ya / yv)) / (ya * yL / (2 * yc * yM * ya ^ 3 / ykT * yD))))) = ysC + (ysT - ysC) * exp ((-ybet) * yD / (yL * yv)) := by
  subst eysC eybet
  field_simp
  ring

/-- The fraction exp(−lam/yv) of the initial excess stress that survives at burial has the slope (lam/yv)·exp(−lam/yv) with respect to ln yv, at fixed lam = ybet·yD/yL. -/
theorem surviving_fraction_slope_in_log_growth_speed (yv lam : ℝ) (hyv : 0 < yv) (hlam : 0 < lam) :
    yv * deriv (fun yv ↦ exp ((-lam) / yv)) yv = lam / yv * exp ((-lam) / yv) := by
  have hder : HasDerivAt (fun yv ↦ exp ((-lam) / yv)) _ yv :=
    ((hasDerivAt_const _ (-lam)).fun_div (hasDerivAt_id' _) (by positivity)).exp
  rw [hder.deriv]
  field_simp
  ring

/-- If the initial stress depends on grain width as sTL = √(2·yM·yg/yL), the stress at burial has the slope exp(−lam/yL)·((lam/yL)·(sTL − ysC) − sTL/2) with respect to ln yL, at fixed lam = ybet·yD/yv. -/
theorem stress_slope_in_log_grain_width (ya yL yM ymu yg lam sTL ysC : ℝ) (hya : 0 < ya) (hyL : 0 < yL) (hyM : 0 < yM)
    (hymu : 0 < ymu) (hyg : 0 < yg) (hlam : 0 < lam) (esTL : sTL = √(2 * yM * yg / yL))
    (eysC : ysC = (-ymu) / ya ^ 3) :
    yL * deriv (fun yL ↦ (-ymu) / ya ^ 3 + (√(2 * yM * yg / yL) - (-ymu) / ya ^ 3) * exp ((-lam) / yL)) yL = exp ((-lam) / yL) * (lam / yL * (sTL - ysC) - sTL / 2) := by
  subst eysC esTL
  have hder : HasDerivAt (fun yL ↦ (-ymu) / ya ^ 3 + (√(2 * yM * yg / yL) - (-ymu) / ya ^ 3) * exp ((-lam) / yL)) _ yL :=
    (((((hasDerivAt_const _ (2 * yM * yg)).fun_div (hasDerivAt_id' _) (by positivity)).sqrt (by positivity)).sub_const ((-ymu) / ya ^ 3)).fun_mul ((hasDerivAt_const _ (-lam)).fun_div (hasDerivAt_id' _) (by positivity)).exp).const_add ((-ymu) / ya ^ 3)
  rw [hder.deriv]
  grind

/-- The expression 1/(1 + m·(exp(lam/m) − 1)) for the steady surviving fraction of excess stress, with m layers open to atom exchange, equals exp(−lam) at m = 1. Here lam is the time to grow one layer divided by the relaxation time ytau. -/
theorem surviving_fraction_for_one_open_layer_is_exponential (lam : ℝ) (hlam : 0 < lam) (hne : 1 + 1 * (exp (lam / 1) - 1) ≠ 0) :
    1 / (1 + 1 * (exp (lam / 1) - 1)) = exp (-lam) := by
  simp only [Real.exp_add, Real.exp_sub, Real.exp_neg]
  field_simp
  ring

end GrowthStressOfAColumnarFilm
